import Mathlib

/-!
# Plastic strain range and dissipation in a thermally cycled film

An elastic–perfectly plastic film under equal biaxial stress is thermally cycled on a rigid substrate, with temperature-independent properties and no creep. Its biaxial modulus is m; t = Δα·ΔT is the thermal mismatch strain range. For yield stress Y and m·t > 2Y, the premises are a plastic strain range e = t − 2Y/m and a dissipation per volume and cycle W = 4Ye.

With the dimensionless group z = m·t/(2Y), the yield stress is m·t/(2z); cyclic flow requires z > 1.

For film thickness w, assume Y = y0 + kk/w, with thick-film yield stress y0 and strengthening coefficient kk. Below the threshold thickness p the film shakes down to elastic cycling, so t = 2(y0 + kk/p)/m; cyclic flow requires w > p. The thick-film strain range is e∞ = t − 2·y0/m = 2·kk/(m·p), and h₀ = kk/y0 is the thickness where both terms of Y are equal.
-/

open Real

namespace PlasticStrainRangeAndDissipationIn

/-- The plastic strain range divided by the thermal mismatch strain range is e/t = 1 − 1/z. -/
theorem plastic_strain_range_scaled (z m t : ℝ) (hz : 0 < z) (hm : 0 < m) (ht : 0 < t) :
    (t - 2 * (m * t / (2 * z)) / m) / t = 1 - 1 / z := by
  field_simp

/-- The dissipation per volume and cycle W = 4Ye, divided by m·t², equals 2(z − 1)/z². -/
theorem dissipation_scaled (z m t : ℝ) (hz : 0 < z) (hm : 0 < m) (ht : 0 < t) :
    4 * (m * t / (2 * z)) * (t - 2 * (m * t / (2 * z)) / m) / (m * t ^ 2) = 2 * (z - 1) / z ^ 2 := by
  field_simp
  ring

/-- With the strengthening law Y = y0 + kk/w, the plastic strain range at thickness w is e = e∞(1 − p/w), where e∞ = 2·kk/(m·p). -/
theorem plastic_strain_range_vs_thickness (m y0 kk p w : ℝ) (hm : 0 < m) (hy0 : 0 < y0) (hkk : 0 < kk) (hp : 0 < p) (hw : 0 < w) :
    2 * (y0 + kk / p) / m - 2 * (y0 + kk / w) / m = 2 * kk / (m * p) * (1 - p / w) := by
  field_simp
  ring

/-- With the strengthening law Y = y0 + kk/w, the dissipation W = 4Ye at thickness w equals 4·y0·e∞·(1 + (h₀ − p)/w − h₀·p/w²), where h₀ = kk/y0 and e∞ = 2·kk/(m·p). -/
theorem dissipation_vs_thickness (m y0 kk p w : ℝ) (hm : 0 < m) (hy0 : 0 < y0) (hkk : 0 < kk) (hp : 0 < p) (hw : 0 < w) :
    4 * (y0 + kk / w) * (2 * (y0 + kk / p) / m - 2 * (y0 + kk / w) / m) = 4 * y0 * (2 * kk / (m * p)) * (1 + (kk / y0 - p) / w - kk / y0 * p / w ^ 2) := by
  field_simp
  ring

end PlasticStrainRangeAndDissipationIn
